import Mathlib

/-!
# Diagonal Born–Oppenheimer correction: one-electron ions and minimal-basis carbon

An atom's diagonal Born–Oppenheimer correction is ep·(T+K), where ep is the electron-to-nucleus mass ratio, T the electronic kinetic energy and K = Σ_(i<j)⟨pᵢ·pⱼ⟩, in atomic units. A one-electron ion of nuclear charge Z has ground-state energy −Z²/2 with clamped nucleus and −Z²/(2(1+ep)) with moving nucleus.

Carbon 1s²2s²2p² (³P) is modelled by one determinant built from normalised Slater functions χ₁ ∝ exp(−ur), χ₂ ∝ r·exp(−vr), φ_x ∝ x·exp(−vr) and likewise φ_y, with positive exponents u, v. Ss is the overlap ⟨χ₁|χ₂⟩. The 1s orbital is φ₁ = χ₁, the 2s orbital φ₂ = (χ₂−Ss·χ₁)/√(1−Ss²).

Taken as given are the kinetic integrals of χ₁ and χ₂, t₁₁ = u²/2, t₂₂ = v²/6, t₁₂ = u(2v−u)Ss/6, and the exchange sum K = −2(D₁²+D₂²), where the integrals Dₙ = ⟨φ_x|∂ₓφₙ⟩ are D₁ = −u·Ss/√3 and D₂ = (u·Ss²−v/2)/√(3(1−Ss²)).
-/

open Real

namespace DiagonalBornOppenheimerCorrectionOneElectron

/-- The ground-state energy −Z²/(2(1+ep)) of a one-electron ion with moving nucleus exceeds the clamped-nucleus value −Z²/2 by ep·Z²/(2(1+ep)). -/
theorem one_electron_ground_state_mass_shift (Z ep : ℝ) (hZ : 0 < Z) (hep : 0 < ep) :
    Z ^ 2 / 2 - Z ^ 2 / (2 * (1 + ep)) = ep * Z ^ 2 / (2 * (1 + ep)) := by
  field_simp
  ring

/-- For Ss² ≠ 1, the kinetic energy of the orthogonalised 2s orbital, written as (t₂₂ − 2Ss·t₁₂ + Ss²·t₁₁)/(1−Ss²), equals (v² + u(5u−4v)Ss²)/(6(1−Ss²)). -/
theorem orthogonalised_2s_kinetic_energy (u v Ss : ℝ) (hu : 0 < u) (hv : 0 < v) (hne : 1 - Ss ^ 2 ≠ 0)
    (hne1 : 6 * (1 - Ss ^ 2) ≠ 0) (eSs : Ss = 8 * √3 * √(u ^ 3 * v ^ 5) / (u + v) ^ 4) :
    (v ^ 2 / 6 - 2 * Ss * u * (2 * v - u) * Ss / 6 + Ss ^ 2 * u ^ 2 / 2) / (1 - Ss ^ 2) = (v ^ 2 + u * (5 * u - 4 * v) * Ss ^ 2) / (6 * (1 - Ss ^ 2)) := by
  subst eSs
  field_simp
  ring

/-- For Ss² ≠ 1, the sum K = −2(D₁²+D₂²) of the 1s–2p and 2s–2p exchange terms of carbon equals −(v² + 4u(u−v)Ss²)/(6(1−Ss²)). -/
theorem carbon_exchange_sum_closed_form (u v Ss : ℝ) (hu : 0 < u) (hv : 0 < v) (hne : 3 * (1 - Ss ^ 2) ≠ 0)
    (hne1 : 6 * (1 - Ss ^ 2) ≠ 0) (eSs : Ss = 8 * √3 * √(u ^ 3 * v ^ 5) / (u + v) ^ 4) :
    (-2) * (u ^ 2 * Ss ^ 2 / 3 + (u * Ss ^ 2 - v / 2) ^ 2 / (3 * (1 - Ss ^ 2))) = (-(v ^ 2 + 4 * u * (u - v) * Ss ^ 2)) / (6 * (1 - Ss ^ 2)) := by
  subst eSs
  grind

/-- For Ss² ≠ 1, the closed forms of the kinetic energy of the two 2s electrons and of the exchange sum K add up to (v² + 2u(3u−2v)Ss²)/(6(1−Ss²)). -/
theorem carbon_2s_kinetic_energy_plus_exchange_sum (u v Ss : ℝ) (hu : 0 < u) (hv : 0 < v) (hne : 3 * (1 - Ss ^ 2) ≠ 0)
    (hne1 : 6 * (1 - Ss ^ 2) ≠ 0) (eSs : Ss = 8 * √3 * √(u ^ 3 * v ^ 5) / (u + v) ^ 4) :
    (v ^ 2 + u * (5 * u - 4 * v) * Ss ^ 2) / (3 * (1 - Ss ^ 2)) - (v ^ 2 + 4 * u * (u - v) * Ss ^ 2) / (6 * (1 - Ss ^ 2)) = (v ^ 2 + 2 * u * (3 * u - 2 * v) * Ss ^ 2) / (6 * (1 - Ss ^ 2)) := by
  subst eSs
  field_simp
  ring

end DiagonalBornOppenheimerCorrectionOneElectron
